import Mathlib

/-!
# Capture volume for transfer at an exponentially decaying rate: algebraic steps

A sensitiser of lifetime τ transfers an electron or energy to static, independently and uniformly placed photoacid generators beyond the contact radius aa. Rates add. At distance r the reduced rate (rate times τ) is κ = exp(−bb(r−Rs)), with decay constant bb; at distance Rs, transfer and natural decay are equally fast. y and z are reduced rates of generators or groups of generators.

At low density, the transfer probability is approximately the density times the capture volume V = 4π∫r²κ/(1+κ)dr = V₀+ΔV+D, integrated over r > aa. Here V₀ = (4π/3)(Rs³−aa³) is the sharp-sphere volume, ΔV the soft-edge correction from pairing shells at radii Rs±ss, and D a remainder. With As = bb·aa and Ls = bb(Rs−aa), D is bounded by D₀ = 4π·exp(−Ls)((As−1)²+1)/bb³. All variables are positive.
-/

open Real

namespace CaptureVolumeForTransferAtAn

/-- For two reduced rates y and z, the product (1+y)(1+z) exceeds the total reduced decay rate 1+y+z by exactly yz. -/
theorem product_of_rate_factors_exceeds_sum_by_cross_term (y z : ℝ) (hy : 0 < y) (hz : 0 < z) :
    (1 + y) * (1 + z) - (1 + y + z) = y * z := by
  ring

/-- The squared radii of the shells at distance ss outside and inside Rs differ by 4·Rs·ss. -/
theorem paired_shells_squared_radius_difference (ss Rs : ℝ) (hss : 0 < ss) (hRs : 0 < Rs) :
    (Rs + ss) ^ 2 - (Rs - ss) ^ 2 = 4 * Rs * ss := by
  ring

/-- The product 4π·(4Rs/bb²)·(π²/12) that gives the soft-edge correction ΔV equals (4π/3)·π²Rs/bb². -/
theorem soft_edge_correction_factors_simplify (bb Rs : ℝ) (hbb : 0 < bb) (hRs : 0 < Rs) :
    4 * π * 4 * Rs / bb ^ 2 * π ^ 2 / 12 = 4 * π / 3 * π ^ 2 * Rs / bb ^ 2 := by
  ring

/-- The prefactor of exp(−Ls) in the remainder bound D₀ is 4π((aa·bb−1)²+1)/bb³. Its derivative with respect to the contact radius aa, at fixed bb, is 8π(aa·bb−1)/bb². -/
theorem remainder_bound_prefactor_deriv_contact_radius (aa bb : ℝ) (haa : 0 < aa) (hbb : 0 < bb) :
    deriv (fun aa ↦ 4 * π * ((aa * bb - 1) ^ 2 + 1) / bb ^ 3) aa = 8 * π * (aa * bb - 1) / bb ^ 2 := by
  have hder : HasDerivAt (fun aa ↦ 4 * π * ((aa * bb - 1) ^ 2 + 1) / bb ^ 3) _ aa :=
    ((((((hasDerivAt_id' _).mul_const bb).sub_const 1).fun_pow 2).add_const 1).const_mul (4 * π)).div_const (bb ^ 3)
  rw [hder.deriv]
  field_simp
  ring

/-- The difference of cubes (As+Ls)³−As³, which is the sharp-sphere volume V₀ in units of 4π/(3bb³), expands to 3As²·Ls + 3As·Ls² + Ls³. -/
theorem scaled_sharp_sphere_volume_expansion (As Ls : ℝ) (hAs : 0 < As) (hLs : 0 < Ls) :
    (As + Ls) ^ 3 - As ^ 3 = 3 * As ^ 2 * Ls + 3 * As * Ls ^ 2 + Ls ^ 3 := by
  ring

/-- The expression As²+2 exceeds the factor (As−1)²+1 of the remainder bound D₀ by exactly 2As. -/
theorem remainder_bound_factor_replacement_excess (As : ℝ) (hAs : 0 < As) :
    As ^ 2 + 2 - ((As - 1) ^ 2 + 1) = 2 * As := by
  ring

/-- The product (As+Ls)(As+2/Ls) exceeds As²+2, the numerator used in estimating D/ΔV, by exactly As·Ls + 2As/Ls. -/
theorem remainder_to_correction_estimate_product_excess (As Ls : ℝ) (hAs : 0 < As) (hLs : 0 < Ls) :
    (As + Ls) * (As + 2 / Ls) - (As ^ 2 + 2) = As * Ls + 2 * As / Ls := by
  field_simp
  ring

end CaptureVolumeForTransferAtAn
